import Mathlib

/-!
# Accessible pores on a Bethe lattice with three neighbours per site

A porous film is modelled as a Bethe lattice, an infinite connected network without closed loops, in which every site has three neighbours. Each site is a pore with probability p and solid with probability 1 − p, independently of the others. A pore is accessible if it belongs to an infinite cluster of connected pores.

A branch starts at a neighbour of a chosen site and leads away from that site. The variable y stands for the probability that the chain of pores in a branch ends at a finite depth. This probability satisfies y = 1 − p + p y². For 1/2 < p ≤ 1 it is (1 − p)/p, and the fraction of the pores that are accessible is 1 − ((1 − p)/p)³.
-/

open Real

namespace AccessiblePoresOnABetheLattice

/-- The polynomial p y² − y + 1 − p, whose zeros are the fixed points of the branch equation, factorises into (y − 1)(p y − (1 − p)). -/
theorem branch_fixed_point_polynomial_factorisation (p y : ℝ) (hp : 0 < p) :
    (y - 1) * (p * y - (1 - p)) = p * y ^ 2 - y + 1 - p := by
  ring

/-- The expression 1 − ((1 − p)/p)³ for the accessible fraction of the pores equals (2p − 1)(p² − p + 1)/p³. -/
theorem accessible_pore_fraction_factorisation (p : ℝ) (hp : 0 < p) :
    1 - ((1 - p) / p) ^ 3 = (2 * p - 1) * (p ^ 2 - p + 1) / p ^ 3 := by
  field_simp
  ring

end AccessiblePoresOnABetheLattice
